import Mathlib

/-!
# A gas bubble in a standing sound wave at a rigid wall

A plane standing sound wave fills the liquid in front of a flat, rigid wall at x = 0 and acts on a small gas bubble. The bubble is alone, stays spherical, is much smaller than the wavelength and pulsates weakly without damping. The mass of its gas is neglected.

x is the distance from the wall, t the time, q the wavenumber, w the angular frequency of the sound, A the largest amplitude of the acoustic pressure and d the density of the liquid. The bubble has rest radius a and natural angular frequency w0. P0 is the ambient pressure, S the surface tension and K the polytropic exponent of the gas. Velocities and forces are positive away from the wall.

The rigid wall requires the pressure field with cos(q x). The field with sin(q x) serves as a contrast: its liquid velocity does not vanish at x = 0.
-/

open Real

namespace AGasBubbleInAStanding

/-- The pressure A sin(q x) cos(w t), which has a node at x = 0, and the liquid velocity −A q/(d w) · cos(q x) sin(w t) satisfy the linear momentum equation: density times the time derivative of the velocity equals minus the pressure gradient. -/
theorem momentum_equation_for_pressure_node_at_origin (x t q A w d : ℝ) (hx : 0 < x) (ht : 0 < t) (hq : 0 < q) (hA : 0 < A) (hw : 0 < w)
    (hd : 0 < d) :
    d * deriv (fun t ↦ (-A) * q / (d * w) * cos (q * x) * sin (w * t)) t = -deriv (fun x ↦ A * sin (q * x) * cos (w * t)) x := by
  have hder1 : HasDerivAt (fun t ↦ (-A) * q / (d * w) * cos (q * x) * sin (w * t)) _ t :=
    ((hasDerivAt_id' _).const_mul w).sin.const_mul ((-A) * q / (d * w) * cos (q * x))
  have hder2 : HasDerivAt (fun x ↦ A * sin (q * x) * cos (w * t)) _ x :=
    (((hasDerivAt_id' _).const_mul q).sin.const_mul A).mul_const (cos (w * t))
  rw [hder1.deriv, hder2.deriv]
  field_simp

/-- The pressure A cos(q x) cos(w t), which has an antinode at the wall, and the liquid velocity A q/(d w) · sin(q x) sin(w t) satisfy the linear momentum equation. -/
theorem momentum_equation_for_pressure_antinode_at_wall (x t q A w d : ℝ) (hx : 0 < x) (ht : 0 < t) (hq : 0 < q) (hA : 0 < A) (hw : 0 < w)
    (hd : 0 < d) :
    d * deriv (fun t ↦ A * q / (d * w) * sin (q * x) * sin (w * t)) t = -deriv (fun x ↦ A * cos (q * x) * cos (w * t)) x := by
  have hder1 : HasDerivAt (fun t ↦ A * q / (d * w) * sin (q * x) * sin (w * t)) _ t :=
    ((hasDerivAt_id' _).const_mul w).sin.const_mul (A * q / (d * w) * sin (q * x))
  have hder2 : HasDerivAt (fun x ↦ A * cos (q * x) * cos (w * t)) _ x :=
    (((hasDerivAt_id' _).const_mul q).cos.const_mul A).mul_const (cos (w * t))
  rw [hder1.deriv, hder2.deriv]
  field_simp

/-- The mean acoustic force on the bubble (primary Bjerknes force), −π a q A² sin(2 q x)/(d (w0² − w²)), has the derivative −2π a q² A²/(d (w0² − w²)) with respect to x at x = 0. -/
theorem bjerknes_force_slope_at_wall (q A a w w0 d : ℝ) (hq : 0 < q) (hA : 0 < A) (ha : 0 < a) (hw : 0 < w) (hw0 : 0 < w0)
    (hd : 0 < d) (hne : d * (w0 ^ 2 - w ^ 2) ≠ 0) :
    deriv (fun x ↦ (-π) * a * q * A ^ 2 * sin (2 * q * x) / (d * (w0 ^ 2 - w ^ 2))) 0 = (-2) * π * a * q ^ 2 * A ^ 2 / (d * (w0 ^ 2 - w ^ 2)) := by
  have hder : HasDerivAt (fun x ↦ (-π) * a * q * A ^ 2 * sin (2 * q * x) / (d * (w0 ^ 2 - w ^ 2))) _ 0 :=
    (((hasDerivAt_id' _).const_mul (2 * q)).sin.const_mul ((-π) * a * q * A ^ 2)).div_const (d * (w0 ^ 2 - w ^ 2))
  rw [hder.deriv]
  simp
  ring

/-- The expression for the squared natural angular frequency of the bubble, (3K(P0 + 2S/a) − 2S/a)/(d a²), equals the sum of an ambient-pressure term in 1/a² and a surface-tension term in 1/a³. -/
theorem natural_frequency_sq_split_by_radius_powers (a d K P0 S : ℝ) (ha : 0 < a) (hd : 0 < d) (hK : 0 < K) (hP0 : 0 < P0) (hS : 0 < S) :
    (3 * K * (P0 + 2 * S / a) - 2 * S / a) / (d * a ^ 2) = 3 * K * P0 / (d * a ^ 2) + 2 * S * (3 * K - 1) / (d * a ^ 3) := by
  ring

end AGasBubbleInAStanding
